import Mathlib

/-!
# Net current at the low storage node of an SRAM cell during a read

During a read of an SRAM cell, the access transistor pulls the low storage node up while the driver transistor pulls it down. The bitline, the wordline and the opposite storage node are at the supply voltage, and the pull-up at the low node is off. Both conducting transistors are n-channel square-law devices with the same constant threshold voltage, the access transistor in saturation and the driver in the triode region.

Here g is the supply voltage minus the threshold voltage, y is the voltage of the low storage node, and q is the strength k of the driver divided by that of the access transistor, where the saturation current is k/2 times the square of the gate overdrive. Divided by the strength of the access transistor, the current into the node is (g − y)²/2 and the current out of it is q(gy − y²/2).
-/

open Real

namespace NetCurrentAtTheLowStorage

/-- The net current into the storage node, divided by the strength of the access transistor, equals half the difference between (1 + q)(g − y)² and qg². -/
theorem net_current_eq_completed_square (g q y : ℝ) (hg : 0 < g) (hq : 0 < q) (hy : 0 < y) :
    (g - y) ^ 2 / 2 - q * (g * y - y ^ 2 / 2) = ((1 + q) * (g - y) ^ 2 - q * g ^ 2) / 2 := by
  ring

/-- The derivative of the net current into the storage node with respect to the node voltage, divided by the strength of the access transistor, is −(1 + q)(g − y). -/
theorem deriv_net_current_wrt_node_voltage (g q y : ℝ) (hg : 0 < g) (hq : 0 < q) (hy : 0 < y) :
    deriv (fun y ↦ (g - y) ^ 2 / 2 - q * (g * y - y ^ 2 / 2)) y = (-(1 + q)) * (g - y) := by
  have hder : HasDerivAt (fun y ↦ (g - y) ^ 2 / 2 - q * (g * y - y ^ 2 / 2)) _ y :=
    ((((hasDerivAt_id' _).const_sub g).fun_pow 2).div_const 2).fun_sub ((((hasDerivAt_id' _).const_mul g).fun_sub (((hasDerivAt_id' _).fun_pow 2).div_const 2)).const_mul q)
  rw [hder.deriv]
  ring

end NetCurrentAtTheLowStorage
